import Mathlib

/-!
# Electric enthalpy, stress and elastic energy of a clamped AlN barrier

An AlN barrier lies coherently on a rigid c-plane GaN buffer, in a uniform field f along the c axis. Linear piezoelectricity holds, without shear. Strains are measured from free AlN at zero field, tension is positive, and energies are per unstrained volume.

x is the strain in each in-plane direction, z the normal strain. a11, a12, a13, a33 are the stiffnesses at constant field, p1 and p3 the piezoelectric coefficients e₃₁ and e₃₃, k the permittivity at constant strain, P0 the spontaneous polarisation. wel is the elastic energy, quadratic in the strains, and Hfull the electric enthalpy.

zeq is the normal strain at zero total normal stress; Hrel and Drel are the enthalpy and the electric displacement there. s3 is a prescribed total normal stress. Mb = a11 + a12 − 2·a13²/a33 and peff = p1 − p3·a13/a33.
-/

open Real

namespace ElectricEnthalpyStressAndElasticEnergy

/-- The electric enthalpy minus the field times its derivative with respect to the field, at fixed strains, equals the elastic energy plus the dielectric energy k·f²/2. -/
theorem internal_energy_eq_elastic_add_dielectric (a11 a12 a13 a33 k x z f p1 p3 P0 wel Hfull : ℝ) (ha11 : 0 < a11) (ha12 : 0 < a12)
    (ha13 : 0 < a13) (ha33 : 0 < a33) (hk : 0 < k)
    (ewel : wel = (a11 + a12) * x ^ 2 + 2 * a13 * x * z + a33 * z ^ 2 / 2)
    (eHfull : Hfull = wel - (2 * p1 * x + p3 * z) * f - P0 * f - k * f ^ 2 / 2) :
    Hfull - f * deriv (fun f ↦ (a11 + a12) * x ^ 2 + 2 * a13 * x * z + a33 * z ^ 2 / 2 - (2 * p1 * x + p3 * z) * f - P0 * f - k * f ^ 2 / 2) f = wel + k * f ^ 2 / 2 := by
  subst eHfull ewel
  have hder : HasDerivAt (fun f ↦ (a11 + a12) * x ^ 2 + 2 * a13 * x * z + a33 * z ^ 2 / 2 - (2 * p1 * x + p3 * z) * f - P0 * f - k * f ^ 2 / 2) _ f :=
    ((((hasDerivAt_id' _).const_mul (2 * p1 * x + p3 * z)).const_sub ((a11 + a12) * x ^ 2 + 2 * a13 * x * z + a33 * z ^ 2 / 2)).fun_sub ((hasDerivAt_id' _).const_mul P0)).fun_sub ((((hasDerivAt_id' _).fun_pow 2).const_mul k).div_const 2)
  rw [hder.deriv]
  ring

/-- The derivative of the electric enthalpy with respect to the normal strain, at fixed in-plane strain and field, vanishes at zeq. -/
theorem enthalpy_stationary_at_relaxed_normal_strain (a11 a12 a13 a33 k x f p1 p3 P0 zeq : ℝ) (ha11 : 0 < a11) (ha12 : 0 < a12)
    (ha13 : 0 < a13) (ha33 : 0 < a33) (hk : 0 < k)
    (ezeq : zeq = (p3 * f - 2 * a13 * x) / a33) :
    deriv (fun z ↦ (a11 + a12) * x ^ 2 + 2 * a13 * x * z + a33 * z ^ 2 / 2 - (2 * p1 * x + p3 * z) * f - P0 * f - k * f ^ 2 / 2) zeq = 0 := by
  subst ezeq
  have hder : HasDerivAt (fun z ↦ (a11 + a12) * x ^ 2 + 2 * a13 * x * z + a33 * z ^ 2 / 2 - (2 * p1 * x + p3 * z) * f - P0 * f - k * f ^ 2 / 2) _ ((p3 * f - 2 * a13 * x) / a33) :=
    ((((((hasDerivAt_id' _).const_mul (2 * a13 * x)).const_add ((a11 + a12) * x ^ 2)).fun_add ((((hasDerivAt_id' _).fun_pow 2).const_mul a33).div_const 2)).fun_sub ((((hasDerivAt_id' _).const_mul p3).const_add (2 * p1 * x)).mul_const f)).sub_const (P0 * f)).sub_const (k * f ^ 2 / 2)
  rw [hder.deriv]
  grind

/-- With the normal strain at zeq, the electric enthalpy is Mb·x² − 2·peff·x·f − P0·f − (k + p3²/a33)·f²/2. -/
theorem relaxed_enthalpy_in_strain_and_field (a11 a12 a13 a33 k x f p1 p3 P0 zeq Hrel Mb peff : ℝ) (ha11 : 0 < a11) (ha12 : 0 < a12)
    (ha13 : 0 < a13) (ha33 : 0 < a33) (hk : 0 < k)
    (ezeq : zeq = (p3 * f - 2 * a13 * x) / a33)
    (eHrel : Hrel = (a11 + a12) * x ^ 2 + 2 * a13 * x * zeq + a33 * zeq ^ 2 / 2 - (2 * p1 * x + p3 * zeq) * f - P0 * f - k * f ^ 2 / 2)
    (eMb : Mb = a11 + a12 - 2 * a13 ^ 2 / a33) (epeff : peff = p1 - p3 * a13 / a33) :
    Hrel = Mb * x ^ 2 - 2 * peff * x * f - P0 * f - (k + p3 ^ 2 / a33) * f ^ 2 / 2 := by
  subst epeff eMb eHrel ezeq
  field_simp
  ring

/-- With the normal strain at zeq, the in-plane stress is Mb·x − peff·f. -/
theorem in_plane_stress_at_zero_normal_stress (a11 a12 a13 a33 x f p1 p3 Mb peff zeq : ℝ) (ha11 : 0 < a11) (ha12 : 0 < a12)
    (ha13 : 0 < a13) (ha33 : 0 < a33) (eMb : Mb = a11 + a12 - 2 * a13 ^ 2 / a33)
    (epeff : peff = p1 - p3 * a13 / a33) (ezeq : zeq = (p3 * f - 2 * a13 * x) / a33) :
    (a11 + a12) * x + a13 * zeq - p1 * f = Mb * x - peff * f := by
  subst ezeq epeff eMb
  ring

/-- At constant field and zero total normal stress, the electric displacement at in-plane strain x exceeds that at zero in-plane strain by 2·peff·x. -/
theorem displacement_change_on_straining_at_constant_field (a13 a33 k x f p1 p3 P0 zeq Drel peff : ℝ) (ha13 : 0 < a13) (ha33 : 0 < a33) (hk : 0 < k)
    (ezeq : zeq = (p3 * f - 2 * a13 * x) / a33)
    (eDrel : Drel = P0 + 2 * p1 * x + p3 * zeq + k * f) (epeff : peff = p1 - p3 * a13 / a33) :
    Drel - (P0 + 2 * p1 * 0 + p3 * ((p3 * f - 2 * a13 * 0) / a33) + k * f) = 2 * peff * x := by
  subst epeff eDrel ezeq
  ring

/-- For nonzero Mb, the square of the in-plane stress Mb·x − peff·f, divided by Mb, is Mb·x² − 2·peff·x·f + peff²·f²/Mb. -/
theorem in_plane_stress_squared_div_modulus_expansion (a11 a12 a13 a33 x f p1 p3 Mb peff : ℝ) (ha11 : 0 < a11) (ha12 : 0 < a12)
    (ha13 : 0 < a13) (ha33 : 0 < a33) (hne : Mb ≠ 0)
    (eMb : Mb = a11 + a12 - 2 * a13 ^ 2 / a33) (epeff : peff = p1 - p3 * a13 / a33) :
    (Mb * x - peff * f) ^ 2 / Mb = Mb * x ^ 2 - 2 * peff * x * f + peff ^ 2 * f ^ 2 / Mb := by
  subst epeff eMb
  grind

/-- When the normal strain is the one belonging to a total normal stress s3, the elastic energy is Mb·x² + (s3 + p3·f)²/(2·a33). -/
theorem elastic_energy_at_prescribed_normal_stress (a11 a12 a13 a33 x f p3 s3 Mb : ℝ) (ha11 : 0 < a11) (ha12 : 0 < a12) (ha13 : 0 < a13)
    (ha33 : 0 < a33) (eMb : Mb = a11 + a12 - 2 * a13 ^ 2 / a33) :
    (a11 + a12) * x ^ 2 + 2 * a13 * x * ((s3 + p3 * f - 2 * a13 * x) / a33) + a33 * ((s3 + p3 * f - 2 * a13 * x) / a33) ^ 2 / 2 = Mb * x ^ 2 + (s3 + p3 * f) ^ 2 / (2 * a33) := by
  subst eMb
  field_simp
  ring

end ElectricEnthalpyStressAndElasticEnergy
